import Mathlib

/-!
# Sensitivity of the critical bond polarisability of s-indacene to the measured curvatures

In a Hückel model of s-indacene with equal reference bond lengths, each bond has resonance integral β + β′·(length change), with β < 0, and a σ energy of curvature k. Among distortions odd under both mirrors, the dimensionless bond-bond polarisability matrix has largest eigenvalue λ, whose eigenvector v is the bond-fixation direction. The structure is unstable along v if λ exceeds the critical polarisability λc = k|β|/(2β′²). The energy curvature is K₀ = k along the normalised uniform stretch and K₁ = k − 2β′²λ/|β| along v. Hence λc = λK₀/(K₀ − K₁), which is taken as given. The theorems give its partial derivatives, used to propagate the errors of K₀ and K₁.

In the theorems, x is K₀, y is K₁ and L is λ, so L·x/(x − y) is λc. All three are assumed positive, with x ≠ y.
-/

open Real

namespace SensitivityOfTheCriticalBondPolarisability

/-- At fixed K₁ and λ, the derivative of the critical polarisability λK₀/(K₀ − K₁) with respect to the uniform-stretch curvature K₀ is −λK₁/(K₀ − K₁)². -/
theorem critical_polarisability_deriv_uniform_stretch_curvature (x y L : ℝ) (hx : 0 < x) (hy : 0 < y) (hL : 0 < L) (hne : x - y ≠ 0)
    (hne1 : (x - y) ^ 2 ≠ 0) :
    deriv (fun x ↦ L * x / (x - y)) x = (-L) * y / (x - y) ^ 2 := by
  have hder : HasDerivAt (fun x ↦ L * x / (x - y)) _ x :=
    ((hasDerivAt_id' _).const_mul L).fun_div ((hasDerivAt_id' _).sub_const y) hne
  rw [hder.deriv]
  ring

/-- At fixed K₀ and λ, the derivative of the critical polarisability λK₀/(K₀ − K₁) with respect to the bond-fixation curvature K₁ is λK₀/(K₀ − K₁)². -/
theorem critical_polarisability_deriv_bond_fixation_curvature (x y L : ℝ) (hx : 0 < x) (hy : 0 < y) (hL : 0 < L) (hne : x - y ≠ 0)
    (hne1 : (x - y) ^ 2 ≠ 0) :
    deriv (fun y ↦ L * x / (x - y)) y = L * x / (x - y) ^ 2 := by
  have hder : HasDerivAt (fun y ↦ L * x / (x - y)) _ y :=
    (hasDerivAt_const _ (L * x)).fun_div ((hasDerivAt_id' _).const_sub x) hne
  rw [hder.deriv]
  ring

end SensitivityOfTheCriticalBondPolarisability
